import Mathlib

/-!
# Energy bound and multiplet occupations in a two-site t₂g Hubbard model with spin–orbit coupling

Ten electrons occupy the t₂g shells of two sites. The positive parameters are xs, the bare spin–orbit constant (on-site term xs·L·S); ts, the orbital- and spin-conserving hopping (matrix element −ts); and Us, the effective Hubbard parameter in the energy (Us/2)·Tr[n−n²] of each site's occupation matrix n.

Two results are taken as given. The solution with cubic symmetry has energy E₀ = −2·xs−2·ts+Us/2. Every ten-electron determinant has energy at least −2·xs+Σₖ(Us·sₖ²−2·ts·sₖ), where s₁, s₂ ∈ [0,1/2] are the two largest singular values of the intersite block of the projector on the empty states. The variable s stands for either; ts/Us lies in this interval when Us ≥ 2·ts.

In a cubic five-electron shell, n3 is the occupation per spin-orbital of the j=3/2 quartet, and (5−4·n3)/2 that of the j=1/2 doublet.
-/

open Real

namespace EnergyBoundAndMultipletOccupationsIn

/-- At s₁ = s₂ = 1/2, the expression bounding the energy equals the energy of the cubic solution, E₀ = −2·xs − 2·ts + Us/2. -/
theorem energy_bound_at_half_eq_cubic_energy (xs ts Us : ℝ) (hxs : 0 < xs) (hts : 0 < ts) (hUs : 0 < Us) :
    (-2) * xs + 2 * (Us * (1 / 2) ^ 2 - 2 * ts * (1 / 2)) = (-2) * xs - 2 * ts + Us / 2 := by
  ring

/-- The derivative with respect to s of the term Us·s² − 2·ts·s in the energy bound vanishes at s = ts/Us. -/
theorem energy_bound_term_stationary_at_hopping_over_hubbard (ts Us : ℝ) (hts : 0 < ts) (hUs : 0 < Us) :
    deriv (fun s ↦ Us * s ^ 2 - 2 * ts * s) (ts / Us) = 0 := by
  have hder : HasDerivAt (fun s ↦ Us * s ^ 2 - 2 * ts * s) _ (ts / Us) :=
    (((hasDerivAt_id' _).fun_pow 2).const_mul Us).fun_sub ((hasDerivAt_id' _).const_mul (2 * ts))
  rw [hder.deriv]
  grind

/-- At s₁ = s₂ = ts/Us, the expression bounding the energy equals −2·xs − 2·ts²/Us. -/
theorem energy_bound_value_at_stationary_point (xs ts Us : ℝ) (hxs : 0 < xs) (hts : 0 < ts) (hUs : 0 < Us) :
    (-2) * xs + 2 * (Us * (ts / Us) ^ 2 - 2 * ts * (ts / Us)) = (-2) * xs - 2 * ts ^ 2 / Us := by
  field_simp
  ring

/-- The energy E₀ of the cubic solution minus the stationary value −2·xs − 2·ts²/Us of the bounding expression equals (Us − 2·ts)²/(2·Us). -/
theorem cubic_energy_minus_stationary_value (xs ts Us : ℝ) (hxs : 0 < xs) (hts : 0 < ts) (hUs : 0 < Us) :
    (-2) * xs - 2 * ts + Us / 2 - ((-2) * xs - 2 * ts ^ 2 / Us) = (Us - 2 * ts) ^ 2 / (2 * Us) := by
  field_simp
  ring

/-- In a cubic shell with five electrons and quartet occupation n3 > 0, the quartet occupation minus the doublet occupation, both per spin-orbital, equals 3·n3 − 5/2. -/
theorem quartet_doublet_occupation_difference_for_five_electrons (n3 : ℝ) (hn3 : 0 < n3) :
    n3 - (5 - 4 * n3) / 2 = 3 * n3 - 5 / 2 := by
  ring

end EnergyBoundAndMultipletOccupationsIn
